import Mathlib

/-!
# Capacitor discharge into a clamped supply rail

A source capacitor a discharges through a resistor r into a supply rail of capacitance b to ground. An ideal clamp first holds the rail at the voltage p, then turns off and carries no further current. Nothing else is connected, and all components are linear and constant.

While the clamp is on, t is the time since clamping began, von the source voltage and w its initial excess over p. After turn-off, s is the time since turn-off, u the excess of the source voltage over p at turn-off, vsource and vrail the two capacitor voltages, and ts their time constant. The rail limit lies g above p. For a rail that starts at zero, q is the source voltage at connection, and the clamp draws no current until the rail reaches p.
-/

open Real

namespace CapacitorDischargeIntoAClampedSupply

/-- While the clamp is on, the exponentially decaying source voltage satisfies the discharge equation: capacitance times rate of voltage change equals minus the current through the resistor. -/
theorem clamped_source_voltage_satisfies_discharge_equation (t r a w p von : ℝ) (ht : 0 < t) (hr : 0 < r) (ha : 0 < a) (hw : 0 < w) (hp : 0 < p)
    (evon : von = p + w * exp ((-t) / (r * a))) :
    a * deriv (fun t ↦ p + w * exp ((-t) / (r * a))) t = (-(von - p)) / r := by
  subst evon
  have hder : HasDerivAt (fun t ↦ p + w * exp ((-t) / (r * a))) _ t :=
    (((hasDerivAt_id' _).fun_neg.div_const (r * a)).exp.const_mul w).const_add p
  rw [hder.deriv]
  field_simp
  ring

/-- After the clamp turns off, the given rail voltage satisfies the charging equation: rail capacitance times rate of voltage change equals the current through the resistor. -/
theorem rail_voltage_after_turn_off_satisfies_charging_equation (s r a b u p ts vrail vsource : ℝ) (hs : 0 < s) (hr : 0 < r) (ha : 0 < a) (hb : 0 < b)
    (hu : 0 < u) (hp : 0 < p) (ets : ts = r * a * b / (a + b))
    (evrail : vrail = p + a * u / (a + b) * (1 - exp ((-s) / ts)))
    (evsource : vsource = p + u - b * u / (a + b) * (1 - exp ((-s) / ts))) :
    b * deriv (fun s ↦ p + a * u / (a + b) * (1 - exp ((-s) / (r * a * b / (a + b))))) s = (vsource - vrail) / r := by
  subst evsource evrail ets
  have hder : HasDerivAt (fun s ↦ p + a * u / (a + b) * (1 - exp ((-s) / (r * a * b / (a + b))))) _ s :=
    ((((hasDerivAt_id' _).fun_neg.div_const (r * a * b / (a + b))).exp.const_sub 1).const_mul (a * u / (a + b))).const_add p
  rw [hder.deriv]
  field_simp
  ring

/-- After the clamp turns off, the given source voltage satisfies the discharge equation: source capacitance times rate of voltage change equals minus the current through the resistor. -/
theorem source_voltage_after_turn_off_satisfies_discharge_equation (s r a b u p ts vrail vsource : ℝ) (hs : 0 < s) (hr : 0 < r) (ha : 0 < a) (hb : 0 < b)
    (hu : 0 < u) (hp : 0 < p) (ets : ts = r * a * b / (a + b))
    (evrail : vrail = p + a * u / (a + b) * (1 - exp ((-s) / ts)))
    (evsource : vsource = p + u - b * u / (a + b) * (1 - exp ((-s) / ts))) :
    a * deriv (fun s ↦ p + u - b * u / (a + b) * (1 - exp ((-s) / (r * a * b / (a + b))))) s = (-(vsource - vrail)) / r := by
  subst evsource evrail ets
  have hder : HasDerivAt (fun s ↦ p + u - b * u / (a + b) * (1 - exp ((-s) / (r * a * b / (a + b))))) _ s :=
    ((((hasDerivAt_id' _).fun_neg.div_const (r * a * b / (a + b))).exp.const_sub 1).const_mul (b * u / (a + b))).const_sub (p + u)
  rw [hder.deriv]
  field_simp
  ring

/-- For a rail capacitance of a(w − g)/g, the initial excess charge on the source capacitor equals the charge needed to raise both capacitors from the clamp voltage to the rail limit. -/
theorem charge_ratio_eq_one_at_threshold_rail_capacitance (a w g : ℝ) (ha : 0 < a) (hw : 0 < w) (hg : 0 < g) (hne : (a + a * (w - g) / g) * g ≠ 0) :
    a * w / ((a + a * (w - g) / g) * g) = 1 := by
  grind

/-- If the source first charges the rail from zero to the clamp voltage, the ratio of the excess charge then left on the source to the charge that raises both capacitors from the clamp voltage to the limit equals (aq/(a + b) − p)/g. -/
theorem charge_ratio_for_rail_starting_at_zero (a b g p q : ℝ) (ha : 0 < a) (hb : 0 < b) (hg : 0 < g) (hp : 0 < p) (hq : 0 < q) :
    a * (q - b * p / a - p) / ((a + b) * g) = (a * q / (a + b) - p) / g := by
  field_simp
  ring

end CapacitorDischargeIntoAClampedSupply
